import Mathlib

/-!
# Carbon-vacancy removal front in 4H-SiC under carbon injection

A 4H-SiC layer contains immobile carbon vacancies of uniform density Nv. During an anneal, a surface implant injects carbon interstitials with constant diffusivity D. Each interstitial removes one vacancy, so fast that the interstitial density vanishes at the removal front. No vacancies form behind the front. Lf is the front depth measured from the fixed implant edge, and Lt is this depth at anneal time t, starting from zero.

The edge supplies the inward flux hs·(Cs − c0), where hs is the exchange velocity, c0 the interstitial density at the edge, and Cs the constant density at which this flux vanishes. With Cs ≪ Nv, the interstitial profile is taken as steady and linear, giving the diffusive flux D·c0/Lf. The front advances at the flux divided by Nv. The quantities D, hs, Cs, Nv, Lf and t are positive.
-/

open Real

namespace CarbonVacancyRemovalFrontInH

/-- For the edge density c0 = Cs·Lf/(Lf + D/hs), the exchange flux hs·(Cs − c0) equals the diffusive flux D·c0/Lf. -/
theorem edge_density_balances_exchange_and_diffusive_flux (Lf D hs Cs c0 : ℝ) (hLf : 0 < Lf) (hD : 0 < D) (hhs : 0 < hs) (hCs : 0 < Cs)
    (ec0 : c0 = Cs * Lf / (Lf + D / hs)) :
    hs * (Cs - c0) = D * c0 / Lf := by
  subst ec0
  field_simp
  ring

/-- For the edge density c0 = Cs·Lf/(Lf + D/hs), the diffusive flux D·c0/Lf equals Cs/(1/hs + Lf/D). -/
theorem diffusive_flux_in_terms_of_front_depth (Lf D hs Cs c0 : ℝ) (hLf : 0 < Lf) (hD : 0 < D) (hhs : 0 < hs) (hCs : 0 < Cs)
    (ec0 : c0 = Cs * Lf / (Lf + D / hs)) :
    D * c0 / Lf = Cs / (1 / hs + Lf / D) := by
  subst ec0
  field_simp
  ring

/-- At a time t > 0, the front depth Lt = −D/hs + √((D/hs)² + 2·D·Cs·t/Nv) has the time derivative (Cs/Nv)/(1/hs + Lt/D), the interstitial flux divided by the vacancy density. The denominator 1/hs + Lt/D is assumed nonzero. -/
theorem front_depth_satisfies_advance_equation (D hs Cs Nv t Lt : ℝ) (hD : 0 < D) (hhs : 0 < hs) (hCs : 0 < Cs) (hNv : 0 < Nv)
    (ht : 0 < t) (hne : 1 / hs + Lt / D ≠ 0)
    (eLt : Lt = (-D) / hs + √((D / hs) ^ 2 + 2 * D * Cs * t / Nv)) :
    deriv (fun t ↦ (-D) / hs + √((D / hs) ^ 2 + 2 * D * Cs * t / Nv)) t = Cs / Nv / (1 / hs + Lt / D) := by
  subst eLt
  have hder : HasDerivAt (fun t ↦ (-D) / hs + √((D / hs) ^ 2 + 2 * D * Cs * t / Nv)) _ t :=
    (((((hasDerivAt_id' _).const_mul (2 * D * Cs)).div_const Nv).const_add ((D / hs) ^ 2)).sqrt (by positivity)).const_add ((-D) / hs)
  rw [hder.deriv]
  field_simp
  ring

end CarbonVacancyRemovalFrontInH
